import Mathlib

/-!
# Circumcircle of three neighbouring drops in a pattern of staggered rows

In ultraviolet imprint, resist drops are laid on a flat substrate and pressed until they merge. Here the drop centres lie in staggered rows: b is the spacing within a row, w is the distance between adjacent rows, and alternate rows are shifted by b/2. The aspect ratio is t = w/b, and the number of drops per unit area is n = 1/(bw) = 1/(b·t·b). The quantities b, w and t are positive.

Three neighbouring centres at (±b/2, 0) and (0, w) form an isosceles triangle, whose circumradius is written out in the theorems as ρ = (w² + b²/4)/(2w). For t ≥ 1/2, ρ is the greatest distance from any point of the surface to its nearest drop centre. That geometric fact is not proved here; the theorems are the algebraic steps that concern the circumcircle.
-/

open Real

namespace CircumcircleOfThreeNeighbouringDropsIn

/-- With ρ = (w² + b²/4)/(2w), the identity b²/4 + (w − ρ)² = ρ² holds. The point (0, w − ρ), which lies ρ below the drop centre (0, w), is thus also at the distance ρ from the drop centres (±b/2, 0). -/
theorem circumcentre_at_distance_circumradius_from_base_drops (b w : ℝ) (hb : 0 < b) (hw : 0 < w) :
    b ^ 2 / 4 + (w - (w ^ 2 + b ^ 2 / 4) / (2 * w)) ^ 2 = ((w ^ 2 + b ^ 2 / 4) / (2 * w)) ^ 2 := by
  field_simp
  ring

/-- The lowest point of the circumcircle, at the height w − 2ρ, lies at −b²/(4w), measured from the row that contains the base of the triangle. -/
theorem height_of_lowest_point_of_circumcircle (b w : ℝ) (hb : 0 < b) (hw : 0 < w) :
    w - 2 * (w ^ 2 + b ^ 2 / 4) / (2 * w) = (-b ^ 2) / (4 * w) := by
  field_simp
  ring

/-- For the row distance w = tb, the drop density times the squared circumradius is nρ² = (4t² + 1)²/(64t³), which depends on the aspect ratio t alone. -/
theorem density_times_circumradius_sq_in_terms_of_aspect_ratio (t b : ℝ) (ht : 0 < t) (hb : 0 < b) :
    (((t * b) ^ 2 + b ^ 2 / 4) / (2 * t * b)) ^ 2 / (b * t * b) = (4 * t ^ 2 + 1) ^ 2 / (64 * t ^ 3) := by
  field_simp
  ring

end CircumcircleOfThreeNeighbouringDropsIn
